import Mathlib

/-!
# Particle number and nucleation rate in a nucleation burst

A well-mixed solution of constant volume receives dissolved monomer at the constant molar rate Q per volume. Nuclei are born with volume v, and each then grows at the constant volume rate g. Particles neither dissolve nor merge. S0 is the solid volume that the supply can form per volume of solution and time.

In the first theorem the change of the dissolved concentration C is neglected, and nt is the number of particles per volume at time t after the start of the burst.

In the second theorem C may change, and the nucleation rate per volume is J = (S0/v)·exp(β(C − C₀)/C₀), with constants β > 0 and C₀. There u = g·n/S0 is the scaled number density n of particles, ju = v·J/S0 is the scaled nucleation rate at u, ji is its value at u = 0, and ep = C₀·g/(β·Q·v).
-/

open Real

namespace ParticleNumberAndNucleationRateIn

/-- The particle number density nt = (S0/g)·(1 − exp(−g·t/v)) satisfies the balance v·dn/dt + g·n = S0, in which the birth of nuclei and the growth of particles together take up the whole supply. -/
theorem particle_number_satisfies_supply_balance (t S0 v g nt : ℝ) (ht : 0 < t) (hS0 : 0 < S0) (hv : 0 < v) (hg : 0 < g)
    (ent : nt = S0 / g * (1 - exp ((-g) * t / v))) :
    v * deriv (fun t ↦ S0 / g * (1 - exp ((-g) * t / v))) t + g * nt = S0 := by
  subst ent
  have hder : HasDerivAt (fun t ↦ S0 / g * (1 - exp ((-g) * t / v))) _ t :=
    ((((hasDerivAt_id' _).const_mul (-g)).div_const v).exp.const_sub 1).const_mul (S0 / g)
  rw [hder.deriv]
  field_simp
  ring

/-- The scaled nucleation rate j(u) = 1 + ep − u − (1 + ep − ji)·exp(−u/ep), as a function of the scaled particle number u, satisfies the differential equation ep·dj/du = 1 − u − j. -/
theorem scaled_nucleation_rate_satisfies_rate_equation (u ep ji ju : ℝ) (hu : 0 < u) (hep : 0 < ep) (hji : 0 < ji)
    (eju : ju = 1 + ep - u - (1 + ep - ji) * exp ((-u) / ep)) :
    ep * deriv (fun u ↦ 1 + ep - u - (1 + ep - ji) * exp ((-u) / ep)) u = 1 - u - ju := by
  subst eju
  have hder : HasDerivAt (fun u ↦ 1 + ep - u - (1 + ep - ji) * exp ((-u) / ep)) _ u :=
    ((hasDerivAt_id' _).const_sub (1 + ep)).fun_sub (((hasDerivAt_id' _).fun_neg.div_const ep).exp.const_mul (1 + ep - ji))
  rw [hder.deriv]
  field_simp
  ring

end ParticleNumberAndNucleationRateIn
